import Mathlib

/-!
# Liquidus temperature ahead of a crystal front in Ge-rich Si-Ge

A planar crystal front advances at constant speed v into a Ge-rich Si-Ge melt. Silicon moves in the liquid by diffusion along the growth direction alone, with constant diffusivity d, and does not diffuse in the solid. Both phases have the same constant molar density.

The distance from the front into the liquid is z, and c0 is the mole fraction of silicon in the liquid far from the front. The constant partition coefficient k is the mole fraction of silicon in the solid forming at the front divided by that in the liquid there. The steady mole fraction of silicon in the liquid at z, called Cz, is taken as c0·(1 + (1 − k)/k·exp(−v·z/d)).

The liquidus temperature is a constant plus m times the mole fraction of silicon in the liquid, with constant slope m > 0.
-/

open Real

namespace LiquidusTemperatureAheadOfACrystal

/-- The liquidus temperature of the liquid at distance z from the front, minus that of the liquid at the front, is m·c0·(k − 1)/k·(1 − exp(−v·z/d)). -/
theorem liquidus_temperature_difference_from_front (z v d c0 k m Cz : ℝ) (hz : 0 < z) (hv : 0 < v) (hd : 0 < d) (hc0 : 0 < c0) (hk : 0 < k)
    (hm : 0 < m) (eCz : Cz = c0 * (1 + (1 - k) / k * exp ((-v) * z / d))) :
    m * Cz - m * (c0 * (1 + (1 - k) / k * exp ((-v) * 0 / d))) = m * c0 * (k - 1) / k * (1 - exp ((-v) * z / d)) := by
  subst eCz
  simp
  ring

/-- The derivative of the liquidus temperature with respect to the distance z, taken at the front, is m·c0·(k − 1)/k·v/d. -/
theorem liquidus_temperature_gradient_at_front (v d c0 k m : ℝ) (hv : 0 < v) (hd : 0 < d) (hc0 : 0 < c0) (hk : 0 < k) (hm : 0 < m) :
    deriv (fun z ↦ m * (c0 * (1 + (1 - k) / k * exp ((-v) * z / d)))) 0 = m * c0 * (k - 1) / k * v / d := by
  have hder : HasDerivAt (fun z ↦ m * (c0 * (1 + (1 - k) / k * exp ((-v) * z / d)))) _ 0 :=
    ((((((hasDerivAt_id' _).const_mul (-v)).div_const d).exp.const_mul ((1 - k) / k)).const_add 1).const_mul c0).const_mul m
  rw [hder.deriv]
  simp
  ring

end LiquidusTemperatureAheadOfACrystal
